import Mathlib

/-!
# Free energy of a superconductor in a parallel magnetic field

A long superconductor lies parallel to a uniform applied field H at fixed temperature (SI units; m0 is μ₀). The local flux density b, written bb, averages to μ₀(H+M), with M the magnetisation. The Gibbs free energy density is g = f−μ₀HM, where the Helmholtz density f includes the field energy minus its empty-coil value. The normal state is non-magnetic, with g = gₙ. The thermodynamic critical field Hc is defined by writing the condensation energy density as μ₀Hc²/2.

For a slab of thickness d, x is the coordinate from the midplane, lam is the zero-field penetration depth λ, and a = d/(2λ). The current density is j = −(∂b/∂x)/μ₀. The slab is described either by the London equation or, for d ≪ λ and to leading order, by a Ginzburg–Landau model with uniform real order parameter p, scaled to 1 in zero field.
-/

open Real

namespace FreeEnergyOfASuperconductorIn

/-- The field energy density b²/(2μ₀), minus the empty-coil value μ₀H²/2 and minus H(b − μ₀H), equals (b − μ₀H)²/(2μ₀). -/
theorem gibbs_field_terms_complete_square (H m0 bb : ℝ) (hH : 0 < H) (hm0 : 0 < m0) (hbb : 0 < bb) :
    bb ^ 2 / (2 * m0) - m0 * H ^ 2 / 2 - H * (bb - m0 * H) = (bb - m0 * H) ^ 2 / (2 * m0) := by
  field_simp
  ring

/-- For the London profile b = μ₀H cosh(x/λ)/cosh a, the kinetic energy density μ₀λ²j²/2 of the screening current equals (μ₀H²/2) sinh²(x/λ)/cosh²a. -/
theorem london_slab_kinetic_energy_density (x lam H m0 a : ℝ) (hlam : 0 < lam) (hH : 0 < H) (hm0 : 0 < m0) (ha : 0 < a) :
    m0 * lam ^ 2 * (deriv (fun x ↦ m0 * H * cosh (x / lam) / cosh a) x / m0) ^ 2 / 2 = m0 * H ^ 2 / 2 * (sinh (x / lam)) ^ 2 / (cosh a) ^ 2 := by
  have hder : HasDerivAt (fun x ↦ m0 * H * cosh (x / lam) / cosh a) _ x :=
    (((hasDerivAt_id' _).div_const lam).cosh.const_mul (m0 * H)).div_const (cosh a)
  rw [hder.deriv]
  field_simp

/-- The Gibbs free energy density of the bulk Meissner state relative to the normal state, μ₀(H² − Hc²)/2, has derivative μ₀Hc with respect to H at H = Hc. -/
theorem meissner_gibbs_slope_at_critical_field (Hc m0 : ℝ) (hHc : 0 < Hc) (hm0 : 0 < m0) :
    deriv (fun H ↦ m0 * (H ^ 2 - Hc ^ 2) / 2) Hc = m0 * Hc := by
  have hder : HasDerivAt (fun H ↦ m0 * (H ^ 2 - Hc ^ 2) / 2) _ Hc :=
    ((((hasDerivAt_id' _).fun_pow 2).sub_const (Hc ^ 2)).const_mul m0).div_const 2
  rw [hder.deriv]
  ring

/-- In the thin slab, the condensation term (μ₀Hc²/2)(p⁴ − 2p²) and the kinetic term μ₀p²H²d²/(24λ²) add up to (μ₀Hc²/2)[p⁴ − 2(1 − H²/Hf²)p²], where Hf = √24 λHc/d. -/
theorem thin_slab_gibbs_energy_in_landau_form (lam d H Hc m0 p : ℝ) (hlam : 0 < lam) (hd : 0 < d) (hH : 0 < H) (hHc : 0 < Hc)
    (hm0 : 0 < m0) (hp : 0 < p) :
    m0 * Hc ^ 2 / 2 * (p ^ 4 - 2 * p ^ 2) + m0 * p ^ 2 * H ^ 2 * d ^ 2 / (24 * lam ^ 2) = m0 * Hc ^ 2 / 2 * (p ^ 4 - 2 * (1 - H ^ 2 / (√24 * lam * Hc / d) ^ 2) * p ^ 2) := by
  field_simp
  rw [Real.sq_sqrt (by positivity)]
  ring

end FreeEnergyOfASuperconductorIn
